import Mathlib

/-!
# Atomic, molecular and chain routes in D₂ + I₂

DI forms from D₂ and I₂ gas by the atomic route D₂ + 2I → 2DI, the molecular route D₂ + I₂ → 2DI, and the chain I + D₂ → DI + D, D + I₂ → DI + I. Rates are initial, D atoms are in a steady state, and D₂ consumes far fewer I atoms than recombination, 2I + M → I₂ + M.

sD2, sI2 and sM are the concentrations of D₂, I₂ and M; skr is the recombination rate constant. In the first theorem, sk is the rate constant of D₂ + 2I and sK = [I]²/[I₂] at equilibrium. In the second, sk, skp and sK are the constant prefactors of the exponentials for D₂ + 2I, I + D₂ and the equilibrium constant; sE, sEp and sU are the respective Arrhenius energies and the dissociation energy of I₂. sT is temperature, sR the gas constant.
-/

open Real

namespace AtomicMolecularAndChainRoutesIn

/-- Without light, the atomic route forms DI at the same rate as a molecular route with rate constant sk · sK. -/
theorem dark_atomic_rate_eq_molecular_rate (sD2 sI2 sM skr sK sk : ℝ) (hsD2 : 0 < sD2) (hsI2 : 0 < sI2) (hsM : 0 < sM)
    (hskr : 0 < skr) (hsK : 0 < sK) (hsk : 0 < sk) :
    2 * sk * sD2 * (sK * sI2 + 0 / (skr * sM)) = 2 * (sk * sK) * sD2 * sI2 := by
  ring

/-- Let c be the ratio of the chain's rate to the atomic route's rate in the dark. At fixed I₂ concentration, the derivative of ln c with respect to temperature, multiplied by sR · sT², equals sEp − sE − sU/2. -/
theorem temperature_deriv_log_chain_to_atomic_ratio (sI2 sK sk skp sT sE sEp sU sR : ℝ) (hsI2 : 0 < sI2) (hsK : 0 < sK) (hsk : 0 < sk)
    (hskp : 0 < skp) (hsT : 0 < sT) (hsE : 0 < sE) (hsEp : 0 < sEp) (hsU : 0 < sU)
    (hsR : 0 < sR) :
    sR * sT ^ 2 * deriv (fun sT ↦ log (skp * exp ((-sEp) / (sR * sT)) / (sk * exp ((-sE) / (sR * sT)) * √(sK * exp ((-sU) / (sR * sT)) * sI2)))) sT = sEp - sE - sU / 2 := by
  have hder : HasDerivAt (fun sT ↦ log (skp * exp ((-sEp) / (sR * sT)) / (sk * exp ((-sE) / (sR * sT)) * √(sK * exp ((-sU) / (sR * sT)) * sI2)))) _ sT :=
    ((((hasDerivAt_const _ (-sEp)).fun_div ((hasDerivAt_id' _).const_mul sR) (by positivity)).exp.const_mul skp).fun_div ((((hasDerivAt_const _ (-sE)).fun_div ((hasDerivAt_id' _).const_mul sR) (by positivity)).exp.const_mul sk).fun_mul (((((hasDerivAt_const _ (-sU)).fun_div ((hasDerivAt_id' _).const_mul sR) (by positivity)).exp.const_mul sK).mul_const sI2).sqrt (by positivity))) (by positivity)).log (by positivity)
  rw [hder.deriv]
  field_simp
  rw [Real.sq_sqrt (by positivity)]
  ring

end AtomicMolecularAndChainRoutesIn
